import Mathlib

/-!
# Edge cooling and oxide thinning of a wafer under uniform lamps

A disc-shaped wafer of thickness h1 and constant thermal conductivity K1 is in steady state under uniform lamps. It radiates to cold, black surroundings with emissivity ef1 on both faces and er1 on the rim; sg is the Stefan–Boltzmann constant. Temperature is taken as uniform across the thickness. At the reference temperature T1, the face emission per unit wafer area, 2·ef1·sg·T1⁴, equals the absorbed lamp power. Rim loss cools the wafer to the local temperature T1·(1 − w), where w is the fractional temperature drop. Tv is a variable absolute temperature. The comments abbreviate m = √(8·ef1·sg·T1³/(K1·h1)), the inverse decay length of the edge cooling.

An oxide grows in the linear Deal–Grove regime, so its thickness after a fixed time is proportional to exp(−E1/(k1·Tv)), with activation energy E1 and Boltzmann constant k1. All parameters and w are positive.
-/

open Real

namespace EdgeCoolingAndOxideThinningOf

/-- The power emitted by the two faces per unit wafer area, 2·ef1·sg·Tv⁴, has derivative 8·ef1·sg·T1³ with respect to the temperature Tv at Tv = T1. -/
theorem face_emission_temperature_derivative (T1 sg ef1 : ℝ) (hT1 : 0 < T1) (hsg : 0 < sg) (hef1 : 0 < ef1) :
    deriv (fun Tv ↦ 2 * ef1 * sg * Tv ^ 4) T1 = 8 * ef1 * sg * T1 ^ 3 := by
  have hder : HasDerivAt (fun Tv ↦ 2 * ef1 * sg * Tv ^ 4) _ T1 :=
    ((hasDerivAt_id' _).fun_pow 4).const_mul (2 * ef1 * sg)
  rw [hder.deriv]
  ring

/-- At temperature T1·(1 − w), the absorbed lamp power minus the face emission, per unit wafer area and divided by K1·h1·T1·m², equals w − 3w²/2 + w³ − w⁴/4. -/
theorem scaled_net_absorbed_power_eq_quartic_in_drop (K1 h1 T1 sg ef1 w : ℝ) (hK1 : 0 < K1) (hh1 : 0 < h1) (hT1 : 0 < T1) (hsg : 0 < sg)
    (hef1 : 0 < ef1) (hw : 0 < w) :
    2 * ef1 * sg * (T1 ^ 4 - (T1 * (1 - w)) ^ 4) / (K1 * h1 * T1 * (8 * ef1 * sg * T1 ^ 3 / (K1 * h1))) = w - 3 * w ^ 2 / 2 + w ^ 3 - w ^ 4 / 4 := by
  field_simp
  ring

/-- The dimensionless rim loss parameter er1·sg·T1³/(K1·m) equals (er1/ef1)·m·h1/8. -/
theorem rim_loss_parameter_eq_emissivity_ratio_form (K1 h1 T1 sg ef1 er1 : ℝ) (hK1 : 0 < K1) (hh1 : 0 < h1) (hT1 : 0 < T1) (hsg : 0 < sg)
    (hef1 : 0 < ef1) (her1 : 0 < er1) :
    er1 * sg * T1 ^ 3 / (K1 * √(8 * ef1 * sg * T1 ^ 3 / (K1 * h1))) = er1 / ef1 * √(8 * ef1 * sg * T1 ^ 3 / (K1 * h1)) * h1 / 8 := by
  grind

/-- For w ≠ 1, the value of E1/(k1·Tv) at Tv = T1·(1 − w) minus its value at Tv = T1 equals (E1/(k1·T1))·w/(1 − w). -/
theorem arrhenius_exponent_difference_in_fractional_drop (T1 E1 k1 w : ℝ) (hT1 : 0 < T1) (hE1 : 0 < E1) (hk1 : 0 < k1) (hw : 0 < w)
    (hne : T1 * (1 - w) ≠ 0) (hne1 : 1 - w ≠ 0) :
    E1 / k1 * (1 / (T1 * (1 - w)) - 1 / T1) = E1 / (k1 * T1) * w / (1 - w) := by
  field_simp
  ring

/-- The oxide thickness relative to that grown at T1, given by the ratio of the Arrhenius factors at Tv and T1, has derivative E1/(k1·T1²) with respect to Tv at Tv = T1. -/
theorem relative_oxide_thickness_temperature_derivative (T1 E1 k1 : ℝ) (hT1 : 0 < T1) (hE1 : 0 < E1) (hk1 : 0 < k1) :
    deriv (fun Tv ↦ exp ((-E1) / (k1 * Tv)) / exp ((-E1) / (k1 * T1))) T1 = E1 / (k1 * T1 ^ 2) := by
  have hder : HasDerivAt (fun Tv ↦ exp ((-E1) / (k1 * Tv)) / exp ((-E1) / (k1 * T1))) _ T1 :=
    ((hasDerivAt_const _ (-E1)).fun_div ((hasDerivAt_id' _).const_mul k1) (by positivity)).exp.div_const (exp ((-E1) / (k1 * T1)))
  rw [hder.deriv]
  field_simp
  ring

end EdgeCoolingAndOxideThinningOf
